import Mathlib

/-!
# Threshold shift from electron trapping over an AlGaN barrier

In a stack of metal gate, insulator, AlGaN barrier and GaN, electrons from the channel at the AlGaN/GaN interface are captured at the insulator/AlGaN interface. The gate voltage and temperature T are constant during trapping, and the channel stays populated. The barrier holds no space charge. Electrons cross its peak, many kT above the Fermi level, and a constant fraction is captured. None are emitted again, and no charge passes through the insulator.

ed and eb are the absolute permittivities of insulator and barrier, td and tb their thicknesses; ed / td and eb / tb are their capacitances per area. Jz is the magnitude of the trapping current density at time zero, U is kT/q with elementary charge q, and t is the trapping time. Qt is the magnitude of the charge per area trapped since time zero, Qzs the value of Qt that raises the peak by kT, and Vt the threshold voltage shift.
-/

open Real

namespace ThresholdShiftFromElectronTrappingOver

/-- The logarithmic formula for the trapped charge per area gives zero at time zero. -/
theorem trapped_charge_at_time_zero (ed eb td tb Jz U : ℝ) (hed : 0 < ed) (heb : 0 < eb) (htd : 0 < td) (htb : 0 < tb)
    (hJz : 0 < Jz) (hU : 0 < U) :
    (ed / td + eb / tb) * U * log (1 + 0 * Jz / ((ed / td + eb / tb) * U)) = 0 := by
  norm_num

/-- With the logarithmic formulas for both quantities, the threshold shift equals the trapped charge per area divided by the insulator capacitance per area. -/
theorem threshold_shift_eq_trapped_charge_div_insulator_capacitance (ed eb td tb Jz U t Qzs Qt Vt : ℝ) (hed : 0 < ed) (heb : 0 < eb) (htd : 0 < td)
    (htb : 0 < tb) (hJz : 0 < Jz) (hU : 0 < U) (ht : 0 < t)
    (eQzs : Qzs = (ed / td + eb / tb) * U) (eQt : Qt = Qzs * log (1 + t * Jz / Qzs))
    (eVt : Vt = U * (1 + eb / tb / (ed / td)) * log (1 + t * Jz / Qzs)) :
    Vt = Qt / (ed / td) := by
  subst eVt eQt eQzs
  field_simp

/-- The time derivative of the logarithmic threshold shift at time zero equals the initial trapping current density divided by the insulator capacitance per area. -/
theorem initial_rate_of_threshold_shift (ed eb td tb Jz U : ℝ) (hed : 0 < ed) (heb : 0 < eb) (htd : 0 < td) (htb : 0 < tb)
    (hJz : 0 < Jz) (hU : 0 < U) :
    deriv (fun t ↦ U * (1 + eb / tb / (ed / td)) * log (1 + t * Jz / ((ed / td + eb / tb) * U))) 0 = Jz / (ed / td) := by
  have hder : HasDerivAt (fun t ↦ U * (1 + eb / tb / (ed / td)) * log (1 + t * Jz / ((ed / td + eb / tb) * U))) _ 0 :=
    (((((hasDerivAt_id' _).mul_const Jz).div_const ((ed / td + eb / tb) * U)).const_add 1).log (by positivity)).const_mul (U * (1 + eb / tb / (ed / td)))
  rw [hder.deriv]
  field_simp
  ring

end ThresholdShiftFromElectronTrappingOver
